import Mathlib

/-!
# Free-fluorine cap for a fluorocarbon and O₂ feed with CO and CO₂ as products

A steady inlet of a fluorocarbon, with a carbon and b fluorine atoms per molecule, and O₂ alone removes a silicon nitride deposit. All carbon leaves as CO, as CO₂ or in unreacted fluorocarbon molecules, and the deposit neither supplies nor takes oxygen. Of the oxidized carbon atoms, the fraction z leaves as CO₂ and the rest as CO.

Free fluorine means atoms not bound to carbon, counted per inlet molecule. At O₂ mole fraction y in the inlet, it is at most b(1 − y) by the fluorocarbon supply and at most 2yb/(a(1 + z)) by the oxygen supply. The lower of the two bounds is the cap. It is highest where they cross, at y = a(1 + z)/(2 + a(1 + z)), the best mixture, with the value 2b/(2 + a(1 + z)).
-/

open Real

namespace FreeFluorineCapForAFluorocarbon

/-- With the mixture readjusted to the best one for each z, the cap on free fluorine has the derivative −(2b/(2 + a)) · a/(2 + a) with respect to z at z = 0. -/
theorem deriv_fluorine_cap_at_best_mixture (a b : ℝ) (ha : 0 < a) (hb : 0 < b) (hne : 2 + a * (1 + 0) ≠ 0) :
    deriv (fun z ↦ 2 * b / (2 + a * (1 + z))) 0 = (-(2 * b / (2 + a))) * a / (2 + a) := by
  have hder : HasDerivAt (fun z ↦ 2 * b / (2 + a * (1 + z))) _ 0 :=
    (hasDerivAt_const _ (2 * b)).fun_div ((((hasDerivAt_id' _).const_add 1).const_mul a).const_add 2) (by positivity)
  rw [hder.deriv]
  field_simp
  ring

/-- With the O₂ mole fraction held at a/(2 + a), the best value for CO alone, the oxygen bound on free fluorine has the derivative −2b/(2 + a) with respect to z at z = 0. -/
theorem deriv_oxygen_bound_at_fixed_mixture (a b : ℝ) (ha : 0 < a) (hb : 0 < b) (hne : a * (1 + 0) ≠ 0) :
    deriv (fun z ↦ 2 * (a / (2 + a)) * b / (a * (1 + z))) 0 = (-2) * b / (2 + a) := by
  have hder : HasDerivAt (fun z ↦ 2 * (a / (2 + a)) * b / (a * (1 + z))) _ 0 :=
    (hasDerivAt_const _ (2 * (a / (2 + a)) * b)).fun_div (((hasDerivAt_id' _).const_add 1).const_mul a) (by positivity)
  rw [hder.deriv]
  field_simp
  ring

end FreeFluorineCapForAFluorocarbon
